import Mathlib

/-!
# Schottky barrier from thermionic emission: Boltzmann approximation and sensitivity to the prefactor

A platinum contact on n-type β-Ga₂O₃ is modelled as a Schottky diode at temperature T, with uniform thermionic emission over a voltage-independent barrier φ (in volts), without tunnelling or reflection. With Boltzmann occupation, the saturation current is Iₛ = AAᵣT² exp(−qφ/(kT)), so φ = (kT/q) ln(AAᵣT²/Iₛ). Here A is the contact area, Aᵣ the Richardson constant, q the elementary charge and k Boltzmann's constant. Iₛ is found from a current-voltage reading and stays fixed when AAᵣ changes.

In the theorems, y is the energy of a state above the Fermi level divided by kT; its Fermi occupation is 1/(exp(y) + 1) and its Boltzmann factor is exp(−y). The symbol a is the prefactor AAᵣT², b is the saturation current Iₛ, and v is the thermal voltage kT/q. Thus φ = v ln(a/b); the derivative is taken with respect to a.
-/

open Real

namespace SchottkyBarrierFromThermionicEmissionBoltzmann

/-- For a state at energy ykT above the Fermi level, with y > 0, the Boltzmann factor exp(−y) exceeds the Fermi occupation 1/(exp(y) + 1) by the relative amount exp(−y). -/
theorem boltzmann_relative_excess_over_fermi_occupation (y : ℝ) (hy : 0 < y) :
    exp (-y) * (exp y + 1) - 1 = exp (-y) := by
  simp only [Real.exp_add, Real.exp_sub, Real.exp_neg]
  field_simp
  ring

/-- At fixed saturation current b and thermal voltage v, with a, b and v positive, the barrier φ = v ln(a/b) satisfies a·dφ/da = v. That is, its rate of change per relative change of the prefactor a equals the thermal voltage. -/
theorem barrier_log_derivative_in_prefactor_eq_thermal_voltage (a b v : ℝ) (ha : 0 < a) (hb : 0 < b) (hv : 0 < v) :
    a * deriv (fun a ↦ v * log (a / b)) a = v := by
  have hder : HasDerivAt (fun a ↦ v * log (a / b)) _ a :=
    (((hasDerivAt_id' _).div_const b).log (by positivity)).const_mul v
  rw [hder.deriv]
  field_simp

end SchottkyBarrierFromThermionicEmissionBoltzmann
